import Mathlib

/-!
# Coupling constants in the ladder and RPA treatments of the electron-gas pair distribution at contact

Consider the uniform, unpolarised three-dimensional electron gas at zero temperature. Its pair distribution at contact is treated by ladder summation (one opposite-spin pair with zero initial momenta, scattering outside the Fermi sphere, approximate Coulomb kernel) and bounded above in the random-phase approximation (RPA).

Here m is the electron mass, hb is ħ, e2 the squared electron charge over 4πε₀, kf the Fermi wavenumber and q a wavenumber. The density is n = kf³/(3π²), the Bohr radius a₀ = hb²/(m·e2), the interaction v(q) = 4π·e2/q², the free-electron energy ε(q) = hb²·q²/(2m), and the Fermi energy EF = ε(kf). The ladder coupling is λ = 2/(π·kf·a₀).

In the cusp theorem L is a₀. In the last theorem y and L are positive numbers, standing in the RPA bound for x⁴ + 12x²/5 and 8λ/3 respectively, with x = q/kf.
-/

open Real

namespace CouplingConstantsInTheLadderAnd

/-- The product of m/hb², the angular factor 4π/(2π)³, kf and the Coulomb interaction v(kf) equals the ladder coupling λ = 2/(π·kf·a₀). -/
theorem ladder_constants_collect_into_coupling (m hb e2 kf : ℝ) (hm : 0 < m) (hhb : 0 < hb) (he2 : 0 < e2) (hkf : 0 < kf) :
    m / hb ^ 2 * (4 * π / (2 * π) ^ 3) * kf * (4 * π * e2 / kf ^ 2) = 2 / (π * kf * (hb ^ 2 / (m * e2))) := by
  field_simp
  ring

/-- With Bohr radius L and λ = 2/(π·kf·L), the coefficient λ·kf·π/4, which the ladder gives for the relative slope of the pair wavefunction at contact, equals Kato's cusp value 1/(2L). -/
theorem contact_slope_coefficient_eq_cusp_value (kf L : ℝ) (hkf : 0 < kf) (hL : 0 < L) :
    2 / (π * kf * L) * kf * π / 4 = 1 / (2 * L) := by
  field_simp
  ring

/-- For every q > 0, the RPA interaction term 2n·ε(q)·v(q) divided by EF² equals 8λ/3, with λ written as 2m·e2/(π·kf·hb²). -/
theorem scaled_rpa_interaction_term_eq_eight_thirds_coupling (q m hb e2 kf : ℝ) (hq : 0 < q) (hm : 0 < m) (hhb : 0 < hb) (he2 : 0 < e2) (hkf : 0 < kf) :
    2 * (kf ^ 3 / (3 * π ^ 2)) * (hb ^ 2 * q ^ 2 / (2 * m)) * (4 * π * e2 / q ^ 2) / (hb ^ 2 * kf ^ 2 / (2 * m)) ^ 2 = 8 / 3 * 2 * m * e2 / (π * kf * hb ^ 2) := by
  field_simp
  ring

/-- The factor 4π·kf³/((2π)³·n), which multiplies x² dx when the measure d³q/((2π)³·n) is written in x = q/kf, equals 3/2. -/
theorem radial_measure_prefactor_eq_three_halves (kf : ℝ) (hkf : 0 < kf) :
    4 * π * kf ^ 3 / ((2 * π) ^ 3 * (kf ^ 3 / (3 * π ^ 2))) = 3 / 2 := by
  field_simp
  ring

/-- For positive y and L, the difference 1/√y − 1/√(y + L), which occurs in the integrand of the RPA bound, equals L/(√y·√(y + L)·(√y + √(y + L))). -/
theorem inverse_sqrt_difference_eq_quotient (y L : ℝ) (hy : 0 < y) (hL : 0 < L) :
    1 / √y - 1 / √(y + L) = L / (√y * √(y + L) * (√y + √(y + L))) := by
  grind

end CouplingConstantsInTheLadderAnd
